import Mathlib

/-!
# Anelastic relaxation under a stress ramp, at constant strain and by vacancy jumps

The strain of a crystal under uniaxial stress is JU·stress plus an anelastic part, which relaxes towards dJ·stress with time constant ts. The unrelaxed and relaxed moduli are MU = 1/JU and MR = 1/(JU + dJ); te = ts·JU/(JU + dJ) is the stress relaxation time. At time t, ean and er are the anelastic and total strain under a stress equal to t, and sr is the stress under constant unit strain.

In NaCl, vacancies jump around fixed Ca²⁺ ions under stress along [100]. Group A, the four positions perpendicular to the stress, holds the fraction 1/3 + q of pairs. wj is the stress-free jump rate to one particular nearest position, s the work of the stress per pair entering A, over kT. Stress multiplies the rates out of and into A by 1 + al·s and 1 + (1 + al)·s. The factor g scales s and q.
-/

open Real

namespace AnelasticRelaxationUnderAStressRamp

/-- Under a stress equal to t, the anelastic strain dJ·(t − ts + ts·exp(−t/ts)) satisfies the relaxation equation: the strain plus ts times its time derivative equals dJ times the stress. -/
theorem anelastic_strain_under_stress_ramp_satisfies_relaxation_equation (t ts dJ ean : ℝ) (ht : 0 < t) (hts : 0 < ts) (hdJ : 0 < dJ)
    (eean : ean = dJ * (t - ts + ts * exp ((-t) / ts))) :
    ean + ts * deriv (fun t ↦ dJ * (t - ts + ts * exp ((-t) / ts))) t = dJ * t := by
  subst eean
  have hder : HasDerivAt (fun t ↦ dJ * (t - ts + ts * exp ((-t) / ts))) _ t :=
    (((hasDerivAt_id' _).sub_const ts).fun_add (((hasDerivAt_id' _).fun_neg.div_const ts).exp.const_mul ts)).const_mul dJ
  rw [hder.deriv]
  field_simp
  ring

/-- Under a stress equal to t, the total strain er satisfies the equation of the standard linear solid. The stress plus te times its unit rate equals MR times the sum of the strain and ts times the strain rate. -/
theorem stress_ramp_response_satisfies_standard_linear_solid_equation (t ts JU dJ MR ean er te : ℝ) (ht : 0 < t) (hts : 0 < ts) (hJU : 0 < JU) (hdJ : 0 < dJ)
    (eMR : MR = 1 / (JU + dJ)) (eean : ean = dJ * (t - ts + ts * exp ((-t) / ts)))
    (eer : er = JU * t + ean) (ete : te = ts * JU / (JU + dJ)) :
    t + te = MR * (er + ts * deriv (fun t ↦ JU * t + dJ * (t - ts + ts * exp ((-t) / ts))) t) := by
  subst ete eer eean eMR
  have hder : HasDerivAt (fun t ↦ JU * t + dJ * (t - ts + ts * exp ((-t) / ts))) _ t :=
    ((hasDerivAt_id' _).const_mul JU).fun_add ((((hasDerivAt_id' _).sub_const ts).fun_add (((hasDerivAt_id' _).fun_neg.div_const ts).exp.const_mul ts)).const_mul dJ)
  rw [hder.deriv]
  field_simp
  ring

/-- At constant unit strain, let the stress decay exponentially from MU to MR with the time te. The anelastic strain 1 − JU·sr then satisfies the relaxation equation with the time ts. -/
theorem stress_decay_at_constant_strain_satisfies_relaxation_equation (t ts JU dJ MR MU te sr : ℝ) (ht : 0 < t) (hts : 0 < ts) (hJU : 0 < JU) (hdJ : 0 < dJ)
    (eMR : MR = 1 / (JU + dJ)) (eMU : MU = 1 / JU) (ete : te = ts * JU / (JU + dJ))
    (esr : sr = MR + (MU - MR) * exp ((-t) / te)) :
    ts * deriv (fun t ↦ 1 - JU * (1 / (JU + dJ) + (1 / JU - 1 / (JU + dJ)) * exp ((-t) / (ts * JU / (JU + dJ))))) t = dJ * sr - (1 - JU * sr) := by
  subst esr ete eMU eMR
  have hder : HasDerivAt (fun t ↦ 1 - JU * (1 / (JU + dJ) + (1 / JU - 1 / (JU + dJ)) * exp ((-t) / (ts * JU / (JU + dJ))))) _ t :=
    (((((hasDerivAt_id' _).fun_neg.div_const (ts * JU / (JU + dJ))).exp.const_mul (1 / JU - 1 / (JU + dJ))).const_add (1 / (JU + dJ))).const_mul JU).const_sub 1
  rw [hder.deriv]
  field_simp
  ring

/-- To first order in the common scale g of s and q, the net rate at which the fraction of pairs in group A changes has the coefficient −6·wj·(q − 2s/9). -/
theorem linearized_vacancy_jump_rate (s q al wj : ℝ) (hs : 0 < s) (hq : 0 < q) (hal : 0 < al) (hwj : 0 < wj) :
    deriv (fun g ↦ (-4) * wj * (1 + al * g * s) * (1 / 3 + g * q) + 2 * wj * (1 + (1 + al) * g * s) * (2 / 3 - g * q)) 0 = (-6) * wj * (q - 2 * s / 9) := by
  have hder : HasDerivAt (fun g ↦ (-4) * wj * (1 + al * g * s) * (1 / 3 + g * q) + 2 * wj * (1 + (1 + al) * g * s) * (2 / 3 - g * q)) _ 0 :=
    ((((((hasDerivAt_id' _).const_mul al).mul_const s).const_add 1).const_mul ((-4) * wj)).fun_mul (((hasDerivAt_id' _).mul_const q).const_add (1 / 3))).fun_add ((((((hasDerivAt_id' _).const_mul (1 + al)).mul_const s).const_add 1).const_mul (2 * wj)).fun_mul (((hasDerivAt_id' _).mul_const q).const_sub (2 / 3)))
  rw [hder.deriv]
  ring

end AnelasticRelaxationUnderAStressRamp
